import Mathlib

/-!
# Height spectrum of a growing crystal surface with deposition and diffusion noise

A model crystal surface with small slopes roughens by random deposition and by diffusion of mobile units, and smooths by capillarity. Its height spectrum S, the mean square amplitude of the mode with wavenumber q, obeys dS/dt = −2·kk·q⁴·S + 2(da + db·q²). Here kk is the capillary relaxation coefficient, da the deposition noise strength, and db the diffusion noise coefficient. The stationary spectrum is da/(kk·q⁴) + db/(kk·q²); its two terms are equal at the crossover wavelength Λ = 2π√(db/da).

The coefficient db is assumed proportional to exp(−ee/th), where th is the absolute temperature and ee is the activation energy divided by Boltzmann's constant. At fixed growth rate, Λ is then proportional to √(exp(−ee/th)).

Closing the shutter removes the deposition noise. In that case tt is the time since closing, and da denotes the value before closing. All variables are positive.
-/

open Real

namespace HeightSpectrumOfAGrowingCrystal

/-- The local exponent −q·d(ln S)/dq of the stationary spectrum S = da/(kk·q⁴) + db/(kk·q²) equals 2 + 2·da/(da + db·q²). -/
theorem local_exponent_of_stationary_spectrum (q kk da db : ℝ) (hq : 0 < q) (hkk : 0 < kk) (hda : 0 < da) (hdb : 0 < db) :
    (-q) * deriv (fun q ↦ log (da / (kk * q ^ 4) + db / (kk * q ^ 2))) q = 2 + 2 * da / (da + db * q ^ 2) := by
  have hder : HasDerivAt (fun q ↦ log (da / (kk * q ^ 4) + db / (kk * q ^ 2))) _ q :=
    (((hasDerivAt_const _ da).fun_div (((hasDerivAt_id' _).fun_pow 4).const_mul kk) (by positivity)).fun_add ((hasDerivAt_const _ db).fun_div (((hasDerivAt_id' _).fun_pow 2).const_mul kk) (by positivity))).log (by positivity)
  rw [hder.deriv]
  field_simp
  ring

/-- The factor √(exp(−ee/th)), which carries the temperature dependence of the crossover wavelength, has logarithmic derivative ee/(2·th²) with respect to the temperature th. -/
theorem log_temperature_derivative_of_crossover_factor (th ee : ℝ) (hth : 0 < th) (hee : 0 < ee) :
    deriv (fun th ↦ log (√(exp ((-ee) / th)))) th = ee / (2 * th ^ 2) := by
  have hder : HasDerivAt (fun th ↦ log (√(exp ((-ee) / th)))) _ th :=
    (((hasDerivAt_const _ (-ee)).fun_div (hasDerivAt_id' _) (by positivity)).exp.sqrt (by positivity)).log (by positivity)
  rw [hder.deriv]
  field_simp
  rw [Real.sq_sqrt (by positivity)]
  ring

/-- The spectrum S = db/(kk·q²) + da/(kk·q⁴)·exp(−2·kk·q⁴·tt), a constant diffusion part plus a decaying deposition part, satisfies the equation without deposition noise, dS/d(tt) + 2·kk·q⁴·S = 2·db·q². -/
theorem closed_shutter_spectrum_solves_relaxation_equation (q kk da db tt : ℝ) (hq : 0 < q) (hkk : 0 < kk) (hda : 0 < da) (hdb : 0 < db)
    (htt : 0 < tt) :
    deriv (fun tt ↦ db / (kk * q ^ 2) + da / (kk * q ^ 4) * exp ((-2) * kk * q ^ 4 * tt)) tt + 2 * kk * q ^ 4 * (db / (kk * q ^ 2) + da / (kk * q ^ 4) * exp ((-2) * kk * q ^ 4 * tt)) = 2 * db * q ^ 2 := by
  have hder : HasDerivAt (fun tt ↦ db / (kk * q ^ 2) + da / (kk * q ^ 4) * exp ((-2) * kk * q ^ 4 * tt)) _ tt :=
    (((hasDerivAt_id' _).const_mul ((-2) * kk * q ^ 4)).exp.const_mul (da / (kk * q ^ 4))).const_add (db / (kk * q ^ 2))
  rw [hder.deriv]
  field_simp
  ring

end HeightSpectrumOfAGrowingCrystal
